import Mathlib

/-!
# The grain-boundary barrier in a chain of doped grains: peak height and scaled equations

A chain of equal semiconductor grains, of length gs and permittivity es, holds fully ionised donors of density Ns. Each boundary has Qs electron traps per area, a fraction fs filled; qs is the elementary charge and ks the thermal energy kT. In the depletion approximation the boundary barrier is qs²·gs²·Ns/(8·es) for Ns·gs ≤ Qs (rising branch) and qs²·Qs²/(8·es·Ns) for Ns·gs ≥ Qs (falling branch).

Put N* = Qs/gs and E* = qs²·Qs·gs/(8·es). Then xs = Ns/N*, bs = E*/ks and y = n₁/N*, where n₁ = Nc·exp(−E_T/kT) for effective density of states Nc and trap depth E_T. Lengths are scaled by gs/2, energies by ks.

For large grains with neutral centres, Poisson's equation with Boltzmann electrons gives u−1+exp(−u) = bs·fs²/xs for the scaled barrier u, and Fermi occupation of the traps gives exp(u) = xs·(1−fs)/(y·fs).
-/

open Real

namespace TheGrainBoundaryBarrierInA

/-- At the doping N* = Qs/gs, the rising branch of the barrier equals E*. -/
theorem rising_branch_at_crossover_doping (gs Qs es qs : ℝ) (hgs : 0 < gs) (hQs : 0 < Qs) (hes : 0 < es) (hqs : 0 < qs) :
    qs ^ 2 * gs ^ 2 * (Qs / gs) / (8 * es) = qs ^ 2 * Qs * gs / (8 * es) := by
  field_simp

/-- At the doping N* = Qs/gs, the falling branch of the barrier equals E*. -/
theorem falling_branch_at_crossover_doping (gs Qs es qs : ℝ) (hgs : 0 < gs) (hQs : 0 < Qs) (hes : 0 < es) (hqs : 0 < qs) :
    qs ^ 2 * Qs ^ 2 / (8 * es * (Qs / gs)) = qs ^ 2 * Qs * gs / (8 * es) := by
  field_simp

/-- The donor term qs²·Ns/es of Poisson's equation, multiplied by the scale factor (gs/2)²/ks, equals 2·(E*/ks)·(Ns/N*). -/
theorem scaled_poisson_donor_coefficient (gs Ns Qs es qs ks : ℝ) (hgs : 0 < gs) (hNs : 0 < Ns) (hQs : 0 < Qs) (hes : 0 < es)
    (hqs : 0 < qs) (hks : 0 < ks) :
    (gs / 2) ^ 2 * qs ^ 2 * Ns / (es * ks) = 2 * (qs ^ 2 * Qs * gs / (8 * es * ks)) * (Ns * gs / Qs) := by
  field_simp
  ring

/-- The band-edge slope qs²·Qs·fs/(2·es) that Gauss's law gives at a boundary, multiplied by the scale factor (gs/2)/ks, equals 2·(E*/ks)·fs. -/
theorem scaled_band_edge_slope_at_boundary (gs Qs es qs ks fs : ℝ) (hgs : 0 < gs) (hQs : 0 < Qs) (hes : 0 < es) (hqs : 0 < qs)
    (hks : 0 < ks) (hfs : 0 < fs) :
    gs / 2 * qs ^ 2 * Qs * fs / (2 * es * ks) = 2 * (qs ^ 2 * Qs * gs / (8 * es * ks)) * fs := by
  ring

/-- The product of the large-grain expressions bs·fs²/xs from Poisson's equation and xs·(1−fs)/(y·fs) from Fermi occupation equals bs·fs·(1−fs)/y, in which the scaled doping xs no longer appears. -/
theorem doping_cancels_in_large_grain_product (y xs bs fs : ℝ) (hy : 0 < y) (hxs : 0 < xs) (hbs : 0 < bs) (hfs : 0 < fs) :
    bs * fs ^ 2 / xs * (xs * (1 - fs) / (y * fs)) = bs * fs * (1 - fs) / y := by
  field_simp

end TheGrainBoundaryBarrierInA
